import Mathlib

/-!
# Thermal stress in a cylinder with constant axial temperature curvature

A long solid cylinder of radius R is isotropic and linearly thermoelastic. Its side is free of traction and it carries no net axial force. At radius r and axial position z, away from the ends, its temperature above the uniform stress-free temperature is T = T0 + g·z + a·(z²/2 − r²/4). Here T0 is the value of T at r = z = 0, g is ∂T/∂z at z = 0, and a is ∂²T/∂z². Y is Young's modulus, nu Poisson's ratio and al the linear expansion coefficient. The radial, hoop and axial normal stresses sr, st and sz (tension positive) and the radial displacement u are premises, given as explicit formulas. S = al·Y·a·R²/(8(1 + nu)) is the stress scale, and vm2 is the square of the von Mises stress.
-/

open Real

namespace ThermalStressInACylinderWith

/-- In each cross-section, the temperature on the axis exceeds that at the surface by a·R²/4. -/
theorem axis_surface_temperature_difference (R a g T0 z : ℝ) (hR : 0 < R) (ha : 0 < a) (hg : 0 < g) (hT0 : 0 < T0) :
    T0 + g * z + a * (z ^ 2 / 2 - 0 ^ 2 / 4) - (T0 + g * z + a * (z ^ 2 / 2 - R ^ 2 / 4)) = a * R ^ 2 / 4 := by
  ring

/-- The elastic part of the axial strain, given by Hooke's law without the thermal term, equals al·a·R²/8 − al·a·r²/4. -/
theorem elastic_axial_strain_eq (r R Y al a nu sr st sz : ℝ) (hr : 0 < r) (hR : 0 < R) (hY : 0 < Y) (hal : 0 < al)
    (ha : 0 < a) (hnu : 0 < nu) (esr : sr = al * Y * a * (r ^ 2 - R ^ 2) / (16 * (1 + nu)))
    (est : st = al * Y * a * (3 * r ^ 2 - R ^ 2) / (16 * (1 + nu)))
    (esz : sz = al * Y * a * (R ^ 2 - 2 * r ^ 2) / (8 * (1 + nu))) :
    (sz - nu * (sr + st)) / Y = al * a * R ^ 2 / 8 - al * a * r ^ 2 / 4 := by
  subst esz est esr
  field_simp
  ring

/-- The hoop strain u/r of the given displacement equals the hoop strain from Hooke's law with the thermal strain al·T included. -/
theorem hoop_strain_eq_hooke_with_thermal_strain (r R Y al a g T0 z nu T sr st sz u : ℝ) (hr : 0 < r) (hR : 0 < R) (hY : 0 < Y)
    (hal : 0 < al) (ha : 0 < a) (hg : 0 < g) (hT0 : 0 < T0) (hnu : 0 < nu)
    (eT : T = T0 + g * z + a * (z ^ 2 / 2 - r ^ 2 / 4))
    (esr : sr = al * Y * a * (r ^ 2 - R ^ 2) / (16 * (1 + nu)))
    (est : st = al * Y * a * (3 * r ^ 2 - R ^ 2) / (16 * (1 + nu)))
    (esz : sz = al * Y * a * (R ^ 2 - 2 * r ^ 2) / (8 * (1 + nu)))
    (eu : u = al * r * (T0 + g * z + a * z ^ 2 / 2) - al * a * r * (r ^ 2 + R ^ 2) / 16) :
    u / r = (st - nu * (sr + sz)) / Y + al * T := by
  subst eu esz est esr eT
  field_simp
  ring

/-- At the surface, the hoop stress equals S. -/
theorem surface_hoop_stress_eq_scale (R Y al a nu S : ℝ) (hR : 0 < R) (hY : 0 < Y) (hal : 0 < al) (ha : 0 < a) (hnu : 0 < nu)
    (eS : S = al * Y * a * R ^ 2 / (8 * (1 + nu))) :
    al * Y * a * (3 * R ^ 2 - R ^ 2) / (16 * (1 + nu)) = S := by
  subst eS
  field_simp
  ring

/-- At the surface, the axial stress equals −S. -/
theorem surface_axial_stress_eq_neg_scale (R Y al a nu S : ℝ) (hR : 0 < R) (hY : 0 < Y) (hal : 0 < al) (ha : 0 < a) (hnu : 0 < nu)
    (eS : S = al * Y * a * R ^ 2 / (8 * (1 + nu))) :
    al * Y * a * (R ^ 2 - 2 * R ^ 2) / (8 * (1 + nu)) = -S := by
  subst eS
  ring

/-- The radial, hoop and axial stresses at radius r add up to zero. -/
theorem normal_stresses_sum_to_zero (r R Y al a nu sr st sz : ℝ) (hr : 0 < r) (hR : 0 < R) (hY : 0 < Y) (hal : 0 < al)
    (ha : 0 < a) (hnu : 0 < nu) (esr : sr = al * Y * a * (r ^ 2 - R ^ 2) / (16 * (1 + nu)))
    (est : st = al * Y * a * (3 * r ^ 2 - R ^ 2) / (16 * (1 + nu)))
    (esz : sz = al * Y * a * (R ^ 2 - 2 * r ^ 2) / (8 * (1 + nu))) :
    sr + st + sz = 0 := by
  subst esz est esr
  field_simp
  ring

/-- The hoop stress minus the radial stress equals S·(r/R)². -/
theorem hoop_sub_radial_stress (r R Y al a nu S sr st : ℝ) (hr : 0 < r) (hR : 0 < R) (hY : 0 < Y) (hal : 0 < al)
    (ha : 0 < a) (hnu : 0 < nu) (eS : S = al * Y * a * R ^ 2 / (8 * (1 + nu)))
    (esr : sr = al * Y * a * (r ^ 2 - R ^ 2) / (16 * (1 + nu)))
    (est : st = al * Y * a * (3 * r ^ 2 - R ^ 2) / (16 * (1 + nu))) :
    st - sr = S * (r / R) ^ 2 := by
  subst est esr eS
  field_simp
  ring

/-- The axial stress minus the radial stress equals S·(3 − 5(r/R)²)/2. -/
theorem axial_sub_radial_stress (r R Y al a nu S sr sz : ℝ) (hr : 0 < r) (hR : 0 < R) (hY : 0 < Y) (hal : 0 < al)
    (ha : 0 < a) (hnu : 0 < nu) (eS : S = al * Y * a * R ^ 2 / (8 * (1 + nu)))
    (esr : sr = al * Y * a * (r ^ 2 - R ^ 2) / (16 * (1 + nu)))
    (esz : sz = al * Y * a * (R ^ 2 - 2 * r ^ 2) / (8 * (1 + nu))) :
    sz - sr = S * (3 - 5 * (r / R) ^ 2) / 2 := by
  subst esz esr eS
  field_simp
  ring

/-- The hoop stress minus the axial stress equals S·(7(r/R)² − 3)/2. -/
theorem hoop_sub_axial_stress (r R Y al a nu S st sz : ℝ) (hr : 0 < r) (hR : 0 < R) (hY : 0 < Y) (hal : 0 < al)
    (ha : 0 < a) (hnu : 0 < nu) (eS : S = al * Y * a * R ^ 2 / (8 * (1 + nu)))
    (est : st = al * Y * a * (3 * r ^ 2 - R ^ 2) / (16 * (1 + nu)))
    (esz : sz = al * Y * a * (R ^ 2 - 2 * r ^ 2) / (8 * (1 + nu))) :
    st - sz = S * (7 * (r / R) ^ 2 - 3) / 2 := by
  subst esz est eS
  field_simp
  ring

/-- The square of the von Mises stress, defined as half the sum of the squared differences of the three normal stresses, equals S²·(39(r/R)⁴ − 36(r/R)² + 9)/4. -/
theorem von_mises_stress_sq_eq (r R Y al a nu S sr st sz vm2 : ℝ) (hr : 0 < r) (hR : 0 < R) (hY : 0 < Y) (hal : 0 < al)
    (ha : 0 < a) (hnu : 0 < nu) (eS : S = al * Y * a * R ^ 2 / (8 * (1 + nu)))
    (esr : sr = al * Y * a * (r ^ 2 - R ^ 2) / (16 * (1 + nu)))
    (est : st = al * Y * a * (3 * r ^ 2 - R ^ 2) / (16 * (1 + nu)))
    (esz : sz = al * Y * a * (R ^ 2 - 2 * r ^ 2) / (8 * (1 + nu)))
    (evm2 : vm2 = ((sr - st) ^ 2 + (st - sz) ^ 2 + (sz - sr) ^ 2) / 2) :
    vm2 = S ^ 2 * (39 * (r / R) ^ 4 - 36 * (r / R) ^ 2 + 9) / 4 := by
  subst evm2 esz est esr eS
  field_simp
  ring

end ThermalStressInACylinderWith
